import Mathlib

/-!
# Becke 88 exchange: the gradient correction and the enclosed exchange charge in the tail

In atomic units, the Becke 88 (B88) exchange energy density per spin of a spherical closed-shell atom is −ρ^(4/3)[c₀+g(x)], with ρ the density per spin, c₀ the local-density constant and x = |∇ρ|/ρ^(4/3). Here bs is the parameter β, gS is g = βx²/(1+6βx arsinh x), gS1 is dg/dx, and hS is h = 1/(6 arsinh x + 1/(βx)). For large x, h ≈ 1/(6L), where Ls is L = ln(2x); hT1 is the L-derivative of 1/(6L).

An exchange potential v has charge density −∇²v/(4π), counting an electron as +1, so by Gauss's theorem radius r encloses the charge −r²dv/dr. For a density tail ρ = ρ₃exp(−λr), lam is λ and s0 is the length r₀ = (3/λ)ln(2λρ₃^(−1/3)). Q20 is the enclosed charge of the B88 tail potential, whose form is taken as given.
-/

open Real

namespace BeckeExchangeTheGradientCorrectionAnd

/-- For x > 0 and β > 0, the B88 gradient correction factors as g = x·h, with h = 1/(6 arsinh x + 1/(βx)). -/
theorem b88_gradient_correction_eq_x_mul_h (x bs gS hS : ℝ) (hx : 0 < x) (hbs : 0 < bs) (hne : 1 + 6 * bs * x * arsinh x ≠ 0)
    (hne1 : 6 * arsinh x + 1 / (bs * x) ≠ 0)
    (egS : gS = bs * x ^ 2 / (1 + 6 * bs * x * arsinh x))
    (ehS : hS = 1 / (6 * arsinh x + 1 / (bs * x))) :
    gS = x * hS := by
  subst ehS egS
  field_simp
  ring

/-- For L > 0, the large-gradient form 1/(6L) of h has derivative −1/(6L²) with respect to L. -/
theorem deriv_of_large_gradient_form_of_h (Ls hT1 : ℝ) (hLs : 0 < Ls) (ehT1 : hT1 = deriv (fun Ls ↦ 1 / (6 * Ls)) Ls) :
    hT1 = (-1) / (6 * Ls ^ 2) := by
  subst ehT1
  have hder : HasDerivAt (fun Ls ↦ 1 / (6 * Ls)) _ Ls :=
    (hasDerivAt_const _ 1).fun_div ((hasDerivAt_id' _).const_mul 6) (by positivity)
  rw [hder.deriv]
  ring

/-- For x > 0 and β > 0, the B88 gradient correction has derivative dg/dx = βx[2 + 6βx(arsinh x − x/√(1+x²))]/(1 + 6βx arsinh x)². -/
theorem deriv_of_b88_gradient_correction (x bs gS1 : ℝ) (hx : 0 < x) (hbs : 0 < bs) (hne : (1 + 6 * bs * x * arsinh x) ^ 2 ≠ 0)
    (hne1 : 1 + 6 * bs * x * arsinh x ≠ 0)
    (egS1 : gS1 = bs * x * (2 + 6 * bs * x * (arsinh x - x / √(1 + x ^ 2))) / (1 + 6 * bs * x * arsinh x) ^ 2) :
    deriv (fun x ↦ bs * x ^ 2 / (1 + 6 * bs * x * arsinh x)) x = gS1 := by
  subst egS1
  have hder : HasDerivAt (fun x ↦ bs * x ^ 2 / (1 + 6 * bs * x * arsinh x)) _ x :=
    (((hasDerivAt_id' _).fun_pow 2).const_mul bs).fun_div ((((hasDerivAt_id' _).const_mul (6 * bs)).fun_mul (hasDerivAt_id' _).arsinh).const_add 1) hne1
  rw [hder.deriv]
  ring

/-- For positive r, λ and r₀, and with s = r + r₀, the tail potential v = −3/(2λs²) − 1/(λrs) + 3r₀/(λ²rs³) has enclosed charge −r² dv/dr = −3r²/(λs³) − (2r + r₀)/(λs²) + 3r₀(4r + r₀)/(λ²s⁴). -/
theorem enclosed_charge_of_b88_tail_potential (r lam s0 Q20 : ℝ) (hr : 0 < r) (hlam : 0 < lam) (hs0 : 0 < s0)
    (eQ20 : Q20 = (-3) * r ^ 2 / (lam * (r + s0) ^ 3) - (2 * r + s0) / (lam * (r + s0) ^ 2) + 3 * s0 * (4 * r + s0) / (lam ^ 2 * (r + s0) ^ 4)) :
    (-r ^ 2) * deriv (fun r ↦ (-3) / (2 * lam * (r + s0) ^ 2) - 1 / (lam * r * (r + s0)) + 3 * s0 / (lam ^ 2 * r * (r + s0) ^ 3)) r = Q20 := by
  subst eQ20
  have hder : HasDerivAt (fun r ↦ (-3) / (2 * lam * (r + s0) ^ 2) - 1 / (lam * r * (r + s0)) + 3 * s0 / (lam ^ 2 * r * (r + s0) ^ 3)) _ r :=
    (((hasDerivAt_const _ (-3)).fun_div ((((hasDerivAt_id' _).add_const s0).fun_pow 2).const_mul (2 * lam)) (by positivity)).fun_sub ((hasDerivAt_const _ 1).fun_div (((hasDerivAt_id' _).const_mul lam).fun_mul ((hasDerivAt_id' _).add_const s0)) (by positivity))).fun_add ((hasDerivAt_const _ (3 * s0)).fun_div (((hasDerivAt_id' _).const_mul (lam ^ 2)).fun_mul (((hasDerivAt_id' _).add_const s0).fun_pow 3)) (by positivity))
  rw [hder.deriv]
  field_simp
  ring

end BeckeExchangeTheGradientCorrectionAnd
